import Mathlib

/-!
# Stresses on the side faces of a line under lateral pressure

A long elastic line of rectangular cross-section stands clamped on a rigid base. Its width is w, with x running across it from −w/2 to w/2 and z pointing up. A uniform pressure p pushes on the face x = −w/2; the opposite face and the top are free. Tension is positive. The line is a cubic crystal with its cube axes along the edges, in plane strain: εxx = a1·σxx + b1·σzz, εzz = b1·σxx + a1·σzz and γxz = g1·σxz. Thus a1 = C11/(C11² − C12²), b1 = −C12/(C11² − C12²) and g1 = 1/C44, with the elastic constants C11, C12 and C44. Beam theory makes the vertical stress σzz linear in x; a correction f(x) is added to it to make the strains compatible.
-/

open Real

namespace StressesOnTheSideFacesOf

/-- The transverse normal stress σxx = −p/2 + p(3w²x/2 − 2x³)/w³ equals −p at the loaded face x = −w/2. -/
theorem transverse_stress_at_loaded_face (w p : ℝ) (hw : 0 < w) (hp : 0 < p) :
    (-p) / 2 + p * (3 * w ^ 2 * ((-w) / 2) / 2 - 2 * ((-w) / 2) ^ 3) / w ^ 3 = -p := by
  field_simp
  ring

/-- The same expression for the transverse normal stress σxx is zero at the free face x = w/2. -/
theorem transverse_stress_zero_at_free_face (w p : ℝ) (hw : 0 < w) (hp : 0 < p) :
    (-p) / 2 + p * (3 * w ^ 2 * (w / 2) / 2 - 2 * (w / 2) ^ 3) / w ^ 3 = 0 := by
  field_simp
  ring

/-- The correction to the vertical stress, f(x) = 2p(g1 + 2·b1)/(a1·w³) · (x³ − 3w²x/20), equals −p(g1 + 2·b1)/(10·a1) at the loaded face x = −w/2. -/
theorem vertical_stress_correction_at_loaded_face (w p a1 g1 b1 : ℝ) (hw : 0 < w) (hp : 0 < p) (ha1 : 0 < a1) (hg1 : 0 < g1) :
    2 * p * (g1 + 2 * b1) / (a1 * w ^ 3) * (((-w) / 2) ^ 3 - 3 * w ^ 2 * ((-w) / 2) / 20) = (-p) * (g1 + 2 * b1) / (10 * a1) := by
  field_simp
  ring

end StressesOnTheSideFacesOf
